import Mathlib

/-!
# Partial waves of the interelectronic distance r₁₂

Two electrons at distances r₁ and r₂ from a nucleus are correlated through their separation r₁₂. With θ the angle between their position vectors, r₁₂ = Σ fₗ Pₗ(cos θ), where Pₗ are the Legendre polynomials. The symbol lam is l + ½, and x is the smaller radius divided by the larger radius R. Multiplying the Laplace expansion of 1/r₁₂ by r₁₂² and using the Legendre recurrence gives

fₗ = R xˡ [1 + x² − (2·lam − 1)/(2·lam − 2) − (2·lam + 1)x²/(2·lam + 2)].

In terms of t = |ln(r₁/r₂)|, this reads fₗ = √(r₁r₂) h(t), with

h(t) = −exp(−lam·t)(cosh t + lam·sinh t)/(lam² − 1).

These expressions for fₗ are taken as given. The symbol hd stands for exp(−lam·t) sinh t. The derivative of h enters the kinetic-energy contribution of each partial wave.
-/

open Real

namespace PartialWavesOfTheInterelectronicDistance

/-- For x > 0 and lam > 0 with lam ≠ 1, the bracket in the Legendre coefficient fₗ of r₁₂ equals x²/(2·lam + 2) − 1/(2·lam − 2). In terms of l, this is x²/(2l + 3) − 1/(2l − 1). -/
theorem r12_partial_wave_bracket_simplifies (x lam : ℝ) (hx : 0 < x) (hlam : 0 < lam) (hne : 2 * lam - 2 ≠ 0) :
    1 + x ^ 2 - (2 * lam - 1) / (2 * lam - 2) - (2 * lam + 1) * x ^ 2 / (2 * lam + 2) = x ^ 2 / (2 * lam + 2) - 1 / (2 * lam - 2) := by
  grind

/-- For t > 0 and lam > 0 with lam² ≠ 1, the derivative with respect to t of the radial profile h(t) = −exp(−lam·t)(cosh t + lam·sinh t)/(lam² − 1) equals hd = exp(−lam·t) sinh t. -/
theorem r12_partial_wave_profile_derivative (t lam hd : ℝ) (ht : 0 < t) (hlam : 0 < lam) (hne : lam ^ 2 - 1 ≠ 0)
    (ehd : hd = exp ((-lam) * t) * sinh t) :
    deriv (fun t ↦ (-exp ((-lam) * t)) * (cosh t + lam * sinh t) / (lam ^ 2 - 1)) t = hd := by
  subst ehd
  have hder : HasDerivAt (fun t ↦ (-exp ((-lam) * t)) * (cosh t + lam * sinh t) / (lam ^ 2 - 1)) _ t :=
    (((hasDerivAt_id' _).const_mul (-lam)).exp.fun_neg.fun_mul ((hasDerivAt_id' _).cosh.fun_add ((hasDerivAt_id' _).sinh.const_mul lam))).div_const (lam ^ 2 - 1)
  rw [hder.deriv]
  field_simp
  ring

end PartialWavesOfTheInterelectronicDistance
